import Mathlib

/-!
# Potential drops and surface fields in a depleted elliptical silicon wire with a confocal gate

A long, fully depleted silicon wire with uniform charge density qN has an elliptical cross-section with semi-axes a (along x, ending at the tips) and b < a (along y, ending at the flat sides). Oxide and interface carry no charge. Oxide coordinates w, v are defined by x = (a cosh w + b sinh w) cos v, y = (b cosh w + a sinh w) sin v. The silicon surface is w = 0; the equipotential gate is the confocal ellipse w = dl.

With absolute permittivities ε_s (silicon) and ε_ox (oxide), k0 = qN/(2ε_s), r = ε_s/ε_ox and sh = r·a·b·tanh(2·dl). The silicon potential is its centre value minus (pp·x² + qq·y²). The coefficients pp = k0(b² + sh)/(a² + b² + 2sh) and qq = k0(a² + sh)/(a² + b² + 2sh), which follow from Poisson's equation and interface matching, are taken as premises.
-/

open Real

namespace PotentialDropsAndSurfaceFieldsIn

/-- For positive w and v, the oxide coordinates satisfy the Cauchy–Riemann equation ∂x/∂w = ∂y/∂v. -/
theorem oxide_coordinates_first_cauchy_riemann (a b v w : ℝ) (ha : 0 < a) (hb : 0 < b) (hv : 0 < v) (hw : 0 < w) :
    deriv (fun w ↦ (a * cosh w + b * sinh w) * cos v) w = deriv (fun v ↦ (b * cosh w + a * sinh w) * sin v) v := by
  have hder1 : HasDerivAt (fun w ↦ (a * cosh w + b * sinh w) * cos v) _ w :=
    (((hasDerivAt_id' _).cosh.const_mul a).fun_add ((hasDerivAt_id' _).sinh.const_mul b)).mul_const (cos v)
  have hder2 : HasDerivAt (fun v ↦ (b * cosh w + a * sinh w) * sin v) _ v :=
    (hasDerivAt_id' _).sin.const_mul (b * cosh w + a * sinh w)
  rw [hder1.deriv, hder2.deriv]
  ring

/-- For positive w and v, the oxide coordinates satisfy the Cauchy–Riemann equation ∂x/∂v = −∂y/∂w. -/
theorem oxide_coordinates_second_cauchy_riemann (a b v w : ℝ) (ha : 0 < a) (hb : 0 < b) (hv : 0 < v) (hw : 0 < w) :
    deriv (fun v ↦ (a * cosh w + b * sinh w) * cos v) v = -deriv (fun w ↦ (b * cosh w + a * sinh w) * sin v) w := by
  have hder1 : HasDerivAt (fun v ↦ (a * cosh w + b * sinh w) * cos v) _ v :=
    (hasDerivAt_id' _).cos.const_mul (a * cosh w + b * sinh w)
  have hder2 : HasDerivAt (fun w ↦ (b * cosh w + a * sinh w) * sin v) _ w :=
    (((hasDerivAt_id' _).cosh.const_mul b).fun_add ((hasDerivAt_id' _).sinh.const_mul a)).mul_const (sin v)
  rw [hder1.deriv, hder2.deriv]
  ring

/-- With the gate directly on the silicon (dl = 0), the expression for the centre-to-tip potential drop pp·a² reduces to k0·a²b²/(a² + b²). -/
theorem centre_to_tip_drop_without_oxide (a b k0 r : ℝ) (ha : 0 < a) (hb : 0 < b) (hk0 : 0 < k0) (hr : 0 < r)
    (hne : a ^ 2 + b ^ 2 + 2 * (r * a * b * tanh (2 * 0)) ≠ 0) :
    k0 * (b ^ 2 + r * a * b * tanh (2 * 0)) / (a ^ 2 + b ^ 2 + 2 * (r * a * b * tanh (2 * 0))) * a ^ 2 = k0 * a ^ 2 * b ^ 2 / (a ^ 2 + b ^ 2) := by
  simp
  ring

/-- With the gate directly on the silicon (dl = 0), the expression for the centre-to-flat-side potential drop qq·b² reduces to the same value, k0·a²b²/(a² + b²). -/
theorem centre_to_flat_side_drop_without_oxide (a b k0 r : ℝ) (ha : 0 < a) (hb : 0 < b) (hk0 : 0 < k0) (hr : 0 < r)
    (hne : a ^ 2 + b ^ 2 + 2 * (r * a * b * tanh (2 * 0)) ≠ 0) :
    k0 * (a ^ 2 + r * a * b * tanh (2 * 0)) / (a ^ 2 + b ^ 2 + 2 * (r * a * b * tanh (2 * 0))) * b ^ 2 = k0 * a ^ 2 * b ^ 2 / (a ^ 2 + b ^ 2) := by
  simp
  ring

/-- With an oxide (dl > 0), the potential at the flat side minus that at the tip, pp·a² − qq·b², equals k0·sh·(a² − b²)/(a² + b² + 2sh). -/
theorem flat_side_minus_tip_potential (a b k0 r dl sh pp qq : ℝ) (ha : 0 < a) (hb : 0 < b) (hk0 : 0 < k0) (hr : 0 < r)
    (hdl : 0 < dl) (esh : sh = r * a * b * tanh (2 * dl))
    (epp : pp = k0 * (b ^ 2 + sh) / (a ^ 2 + b ^ 2 + 2 * sh))
    (eqq : qq = k0 * (a ^ 2 + sh) / (a ^ 2 + b ^ 2 + 2 * sh)) :
    pp * a ^ 2 - qq * b ^ 2 = k0 * sh * (a ^ 2 - b ^ 2) / (a ^ 2 + b ^ 2 + 2 * sh) := by
  subst eqq epp esh
  ring

/-- With an oxide (dl > 0), the field strength in the silicon at the tip, 2·pp·a, minus that at the flat side, 2·qq·b, equals 2·k0·(a − b)(sh − ab)/(a² + b² + 2sh). -/
theorem tip_minus_flat_side_field (a b k0 r dl sh pp qq : ℝ) (ha : 0 < a) (hb : 0 < b) (hk0 : 0 < k0) (hr : 0 < r)
    (hdl : 0 < dl) (esh : sh = r * a * b * tanh (2 * dl))
    (epp : pp = k0 * (b ^ 2 + sh) / (a ^ 2 + b ^ 2 + 2 * sh))
    (eqq : qq = k0 * (a ^ 2 + sh) / (a ^ 2 + b ^ 2 + 2 * sh)) :
    2 * pp * a - 2 * qq * b = 2 * k0 * (a - b) * (sh - a * b) / (a ^ 2 + b ^ 2 + 2 * sh) := by
  subst eqq epp esh
  ring

end PotentialDropsAndSurfaceFieldsIn
